import Mathlib

/-!
# Snowplow pinch driven by a constant voltage: magnetic force and early-motion coefficients

A thin cylindrical current sheath starts at rest at radius r₀ and collects all the uniform gas it overtakes; gas pressure is neglected. In SI units, ts is the time t, rs the sheath radius r, mus the permeability μ₀, and Ssym the slope S of the prescribed current I = St.

A constant-voltage circuit without resistance instead gives I = St/(1−b·ln(1−y)), with S the initial slope, y = 1−r/r₀ and b = μ₀ℓ/(2πL₀), for column length ℓ and initial loop inductance L₀. In scaled time τ, the motion obeys d²(y²−y³/3)/dτ² = τ²f(y), with force factor f(y) = 1/[(1−y)(1−b·ln(1−y))²]; f1 is df/dy at y = 0.

The early motion is expanded as y = τ²/√12 + cτ⁴ + … or, inversely, τ²/√12 = y + a1·y² + …. The conditions on c and a1 from matching powers are taken as given.
-/

open Real

namespace SnowplowPinchDrivenByAConstant

/-- For the current I = St, the magnetic pressure B²/(2μ₀) of the field B = μ₀I/(2πr), multiplied by the circumference 2πr, equals μ₀I²/(4πr), the force per unit length on the sheath. -/
theorem magnetic_pressure_times_circumference_eq_force_per_length (ts rs mus Ssym : ℝ) (hts : 0 < ts) (hrs : 0 < rs) (hmus : 0 < mus) (hSsym : 0 < Ssym) :
    2 * π * rs * (mus * Ssym * ts / (2 * π * rs)) ^ 2 / (2 * mus) = mus * (Ssym * ts) ^ 2 / (4 * π * rs) := by
  field_simp
  ring

/-- The value c = 11/360 − b/30 for the τ⁴ coefficient of the travelled fraction y satisfies the matching condition 30(2c − 1/36) = 1 − 2b. -/
theorem tau_fourth_coefficient_satisfies_matching_condition (b : ℝ) (hb : 0 < b) :
    30 * (2 * (11 / 360 - b / 30) - 1 / 36) = 1 - 2 * b := by
  ring

/-- The derivative of the force factor f with respect to y at the starting position y = 0 is 1 − 2b. -/
theorem force_factor_slope_at_start (b f1 : ℝ) (hb : 0 < b) (hne : (1 - 0) * (1 - b * log (1 - 0)) ^ 2 ≠ 0)
    (ef1 : f1 = 1 - 2 * b) :
    deriv (fun y ↦ 1 / ((1 - y) * (1 - b * log (1 - y)) ^ 2)) 0 = f1 := by
  subst ef1
  have hder : HasDerivAt (fun y ↦ 1 / ((1 - y) * (1 - b * log (1 - y)) ^ 2)) _ 0 :=
    (hasDerivAt_const _ 1).fun_div (((hasDerivAt_id' _).const_sub 1).fun_mul ((((((hasDerivAt_id' _).const_sub 1).log (by positivity)).const_mul b).const_sub 1).fun_pow 2)) (by positivity)
  rw [hder.deriv]
  simp
  ring

/-- The value a1 = −11/30 + 2b/5 for the y² coefficient of τ²/√12 satisfies the matching condition a1 − 1 = (3/4)(a1 + 1/2 − 2b) + 4·a1. -/
theorem inverse_series_quadratic_coefficient_satisfies_matching_condition (b a1 : ℝ) (hb : 0 < b) (ea1 : a1 = (-11) / 30 + 2 * b / 5) :
    a1 - 1 = 3 * (a1 + 1 / 2 - 2 * b) / 4 + 4 * a1 := by
  subst ea1
  ring

end SnowplowPinchDrivenByAConstant
